import Mathlib

/-!
# Where the depth signals of two colours cross on a grating alignment mark

A binary grating with groove depth d lies under flat-topped resist. It is treated as a thin phase screen: scalar light, normal incidence, equal reflection from lands and groove floors. The summed orders ±1 give a position fringe with normalised amplitude sin²(2π·ma·d/λ). Here ma is the real resist index, shared by two colours with vacuum wavelengths λ = la and λ = lb > la.

The signals first vanish at the dead depths d₁ = la/(2·ma) and d₂ = lb/(2·ma). With r = d₂/d₁ and scaled depth x = d/d₁, they are S₁ = sin²(πx) and S₂ = sin²(πx/r). They cross at x* = 2r/(r+1) with value sin²(πδ), where δ = (r−1)/(r+1). For 1<r<3, S₁ is below this value in "weak bands", where x is less than δ from an integer. The theorems are algebraic identities for positive r, la, lb and ma.
-/

open Real

namespace WhereTheDepthSignalsOfTwo

/-- The scaled crossing depth x* = 2r/(r+1) equals 1 + δ. -/
theorem crossing_eq_one_add_delta (r : ℝ) (hr : 0 < r) :
    2 * r / (r + 1) = 1 + (r - 1) / (r + 1) := by
  field_simp
  ring

/-- The crossing depth in units of the second colour's first dead depth, x*/r, equals 1 − δ. -/
theorem crossing_div_ratio_eq_one_sub_delta (r : ℝ) (hr : 0 < r) :
    2 * r / (r + 1) / r = 1 - (r - 1) / (r + 1) := by
  field_simp
  ring

/-- The harmonic mean of the first dead depths la/(2·ma) and lb/(2·ma) equals la·lb/(ma·(la + lb)). -/
theorem harmonic_mean_of_dead_depths (la lb ma : ℝ) (hla : 0 < la) (hlb : 0 < lb) (hma : 0 < ma) :
    2 * (la / (2 * ma)) * (lb / (2 * ma)) / (la / (2 * ma) + lb / (2 * ma)) = la * lb / (ma * (la + lb)) := by
  field_simp

/-- The scaled crossing depth x* minus r/2, the position of the first maximum of S₂, equals r(3 − r)/(2(r + 1)). -/
theorem crossing_sub_first_maximum_of_second_colour (r : ℝ) (hr : 0 < r) :
    2 * r / (r + 1) - r / 2 = r * (3 - r) / (2 * (r + 1)) := by
  field_simp
  ring

/-- The position 3/2 of the second maximum of S₁ minus the scaled crossing depth x* equals (3 − r)/(2(r + 1)). -/
theorem second_maximum_of_first_colour_sub_crossing (r : ℝ) (hr : 0 < r) :
    3 / 2 - 2 * r / (r + 1) = (3 - r) / (2 * (r + 1)) := by
  field_simp
  ring

/-- The lower edge 2 − δ of the weak band around x = 2 minus r, the second colour's scaled first dead depth, equals (3 − r²)/(r + 1). -/
theorem second_band_lower_edge_sub_second_colour_dead_depth (r : ℝ) (hr : 0 < r) :
    2 - (r - 1) / (r + 1) - r = (3 - r ^ 2) / (r + 1) := by
  field_simp
  ring

/-- At x = 1 − δ, the lower edge of the weak band around x = 1, the second colour's argument x/r minus δ equals (2 − r)/r. -/
theorem second_colour_margin_at_first_band_lower_edge (r : ℝ) (hr : 0 < r) :
    (1 - (r - 1) / (r + 1)) / r - (r - 1) / (r + 1) = (2 - r) / r := by
  field_simp
  ring

/-- At x = 2 − δ, the lower edge of the weak band around x = 2, the second colour's argument x/r minus (1 + δ) equals (3 − 2r)/r. -/
theorem second_colour_margin_at_second_band_lower_edge (r : ℝ) (hr : 0 < r) :
    (2 - (r - 1) / (r + 1)) / r - (1 + (r - 1) / (r + 1)) = (3 - 2 * r) / r := by
  field_simp
  ring

/-- At x = 2 + δ, the upper edge of the weak band around x = 2, the value 2 − δ minus the second colour's argument x/r equals (r − 1)/r. -/
theorem second_colour_margin_at_second_band_upper_edge (r : ℝ) (hr : 0 < r) :
    2 - (r - 1) / (r + 1) - (2 + (r - 1) / (r + 1)) / r = (r - 1) / r := by
  field_simp
  ring

end WhereTheDepthSignalsOfTwo
